import Mathlib

/-!
# Stress build-up and net atom current at a grain-boundary triple junction under electromigration

Three grain boundaries of length xL meet at a junction in a film of thickness xh. Atoms (volume xOm) move only along them, with Nernst–Einstein mobility, driven by a uniform electric field and the junction's stress (tension positive); the far ends are stress-free. The junction is an elastic cell of volume xA·xh and bulk modulus xB. xe is elementary charge times field strength, xkT the thermal energy, tt the time since switch-on. For the boundaries, g1, g2, g3 are width times diffusivity, z1, z2, z3 effective charge numbers, and th1, th2, th3 angles between outward direction and electron flow. The hypotheses define sG = g1+g2+g3, sP = Σ gi·zi·cos(thi), the time constant sTau = xA·xL·xkT/(xB·xOm·sG), the junction stress sSig = xe·xL·sP/(xOm·sG)·(1 − exp(−tt/sTau)), and sOut, the total outward current in atoms per unit time at that stress.
-/

open Real

namespace StressBuildUpAndNetAtom

/-- The time derivative of the closed-form junction stress equals xB·xOm/(xA·xh) times the total outward atom current sOut. The equation is written with 1 added to both sides. -/
theorem stress_rate_proportional_to_outward_current (th1 th2 th3 g1 g2 g3 z1 z2 z3 xe xL xOm xkT xh xA xB tt sG sP sTau sSig sOut : ℝ)
    (hg1 : 0 < g1) (hg2 : 0 < g2) (hg3 : 0 < g3) (hz1 : 0 < z1) (hz2 : 0 < z2) (hz3 : 0 < z3)
    (hxe : 0 < xe) (hxL : 0 < xL) (hxOm : 0 < xOm) (hxkT : 0 < xkT) (hxh : 0 < xh)
    (hxA : 0 < xA) (hxB : 0 < xB) (htt : 0 < tt) (esG : sG = g1 + g2 + g3)
    (esP : sP = g1 * z1 * cos th1 + g2 * z2 * cos th2 + g3 * z3 * cos th3)
    (esTau : sTau = xA * xL * xkT / (xB * xOm * sG))
    (esSig : sSig = xe * xL * sP / (xOm * sG) * (1 - exp ((-tt) / sTau)))
    (esOut : sOut = xh / (xOm * xkT) * (g1 * (z1 * xe * cos th1 - xOm * sSig / xL) + g2 * (z2 * xe * cos th2 - xOm * sSig / xL) + g3 * (z3 * xe * cos th3 - xOm * sSig / xL))) :
    1 + deriv (fun tt ↦ xe * xL * (g1 * z1 * cos th1 + g2 * z2 * cos th2 + g3 * z3 * cos th3) / (xOm * (g1 + g2 + g3)) * (1 - exp ((-tt) / (xA * xL * xkT / (xB * xOm * (g1 + g2 + g3)))))) tt = 1 + xB * xOm / (xA * xh) * sOut := by
  subst esOut esSig esTau esP esG
  have hder : HasDerivAt (fun tt ↦ xe * xL * (g1 * z1 * cos th1 + g2 * z2 * cos th2 + g3 * z3 * cos th3) / (xOm * (g1 + g2 + g3)) * (1 - exp ((-tt) / (xA * xL * xkT / (xB * xOm * (g1 + g2 + g3)))))) _ tt :=
    (((hasDerivAt_id' _).fun_neg.div_const (xA * xL * xkT / (xB * xOm * (g1 + g2 + g3)))).exp.const_sub 1).const_mul (xe * xL * (g1 * z1 * cos th1 + g2 * z2 * cos th2 + g3 * z3 * cos th3) / (xOm * (g1 + g2 + g3)))
  rw [hder.deriv]
  field_simp
  ring

/-- At the closed-form stress, the net rate at which the junction gains atoms, −sOut, equals −xh·xe·sP/(xOm·xkT)·exp(−tt/sTau). The equation is written with 1 added to both sides. -/
theorem net_atom_rate_decays_exponentially (th1 th2 th3 g1 g2 g3 z1 z2 z3 xe xL xOm xkT xh xA xB tt sG sP sTau sSig sOut : ℝ)
    (hg1 : 0 < g1) (hg2 : 0 < g2) (hg3 : 0 < g3) (hz1 : 0 < z1) (hz2 : 0 < z2) (hz3 : 0 < z3)
    (hxe : 0 < xe) (hxL : 0 < xL) (hxOm : 0 < xOm) (hxkT : 0 < xkT) (hxh : 0 < xh)
    (hxA : 0 < xA) (hxB : 0 < xB) (htt : 0 < tt) (esG : sG = g1 + g2 + g3)
    (esP : sP = g1 * z1 * cos th1 + g2 * z2 * cos th2 + g3 * z3 * cos th3)
    (esTau : sTau = xA * xL * xkT / (xB * xOm * sG))
    (esSig : sSig = xe * xL * sP / (xOm * sG) * (1 - exp ((-tt) / sTau)))
    (esOut : sOut = xh / (xOm * xkT) * (g1 * (z1 * xe * cos th1 - xOm * sSig / xL) + g2 * (z2 * xe * cos th2 - xOm * sSig / xL) + g3 * (z3 * xe * cos th3 - xOm * sSig / xL))) :
    1 - sOut = 1 - xh * xe * sP / (xOm * xkT) * exp ((-tt) / sTau) := by
  subst esOut esSig esTau esP esG
  field_simp
  ring

end StressBuildUpAndNetAtom
